import Mathlib

/-!
# Spin Polarisation of Screening Electrons at a Ferromagnetic Surface

An electric field at the surface of a ferromagnetic metal adds screening electrons to two spin bands with a common chemical potential. Du and Dd are the constant densities of states at the Fermi level, per atom, for majority (up) and minority (down) spin. Per atom, nu is the number of added electrons, up plus down, and x is the added up electrons minus the added down electrons. Exchange shifts the up band by −Jx·x and the down band by +Jx·x. Orbital moments are left out, so the moment per screening electron is x/nu in Bohr magnetons. It is (Du − Dd)/(Du + Dd − 4·Jx·Du·Dd) with these exchange shifts and (Du − Dd)/(Du + Dd) without them.
-/

open Real

namespace SpinPolarisationOfScreeningElectronsAt

/-- At a fixed number nu of added electrons, the derivative with respect to x of the x-dependent energy per atom, multiplied by 4·Du·Dd, equals (Du + Dd − 4·Jx·Du·Dd)·x − (Du − Dd)·nu. -/
theorem energy_derivative_wrt_spin_imbalance (Du Dd Jx x nu : ℝ) (hDu : 0 < Du) (hDd : 0 < Dd) (hJx : 0 < Jx) (hx : 0 < x)
    (hnu : 0 < nu) :
    deriv (fun x ↦ (nu + x) ^ 2 / (8 * Du) + (nu - x) ^ 2 / (8 * Dd) - Jx * x ^ 2 / 2) x * 4 * Du * Dd = (Du + Dd - 4 * Jx * Du * Dd) * x - (Du - Dd) * nu := by
  have hder : HasDerivAt (fun x ↦ (nu + x) ^ 2 / (8 * Du) + (nu - x) ^ 2 / (8 * Dd) - Jx * x ^ 2 / 2) _ x :=
    (((((hasDerivAt_id' _).const_add nu).fun_pow 2).div_const (8 * Du)).fun_add ((((hasDerivAt_id' _).const_sub nu).fun_pow 2).div_const (8 * Dd))).fun_sub ((((hasDerivAt_id' _).fun_pow 2).const_mul Jx).div_const 2)
  rw [hder.deriv]
  field_simp
  ring

/-- Leaving out the exchange shifts changes the moment per screening electron. The difference, as a fraction of the value with exchange shifts, is 4·Jx·Du·Dd/(Du + Dd). -/
theorem relative_error_of_moment_without_exchange_shift (Du Dd Jx : ℝ) (hDu : 0 < Du) (hDd : 0 < Dd) (hJx : 0 < Jx)
    (hne : (Du - Dd) / (Du + Dd - 4 * Jx * Du * Dd) ≠ 0)
    (hne1 : Du + Dd - 4 * Jx * Du * Dd ≠ 0) :
    1 - (Du - Dd) / (Du + Dd) / ((Du - Dd) / (Du + Dd - 4 * Jx * Du * Dd)) = 4 * Jx * Du * Dd / (Du + Dd) := by
  grind

end SpinPolarisationOfScreeningElectronsAt
